import Mathlib

/-!
# Resistance increase from a void in a copper line with a conducting liner

A straight copper line of length L has a continuous conducting liner. A void fills the whole copper cross-section over the length ell, and there the liner alone carries the current. The resistance per length is r for the copper and q for the liner, each taken by itself. The liner stays intact, and the extra resistance of current transfer at the ends of the void is left out. The relative resistance increase is the resistance of the line with the void divided by that of the line without it, minus one. The intact part is treated in two ways: with the copper as the only conductor, or with copper and liner in parallel.
-/

open Real

namespace ResistanceIncreaseFromAVoidIn

/-- If only the copper conducts in the intact part, the relative resistance increase is the void's share of the line length, ell / L, times q / r - 1. -/
theorem relative_resistance_increase_copper_only (L r q ell : ℝ) (hL : 0 < L) (hr : 0 < r) (hq : 0 < q) (hell : 0 < ell) :
    ((L - ell) * r + ell * q) / (L * r) - 1 = ell / L * (q / r - 1) := by
  field_simp
  ring

/-- If copper and liner conduct in parallel in the intact part, the relative resistance increase is the void's share of the line length, ell / L, times the ratio q / r of liner to copper resistance per length. -/
theorem relative_resistance_increase_parallel_liner (L r q ell : ℝ) (hL : 0 < L) (hr : 0 < r) (hq : 0 < q) (hell : 0 < ell) :
    ((L - ell) * r * q / (r + q) + ell * q) / (L * r * q / (r + q)) - 1 = ell * q / (L * r) := by
  field_simp
  ring

end ResistanceIncreaseFromAVoidIn
